import Mathlib

/-!
# Joule Heat and Current Sharing in Parallel Battery Cells

Two identical battery cells charge in parallel at equal open-circuit voltage and fixed total current cur. All heat is Joule heat. A cell's resistance at absolute temperature T is proportional to exp(a/T), where a is the activation energy divided by the gas constant; the constant factor is left out of resistance and heat. In the first two theorems, s is the cells' common temperature before a deviation u.

The last theorem concerns a single cell in a steady state, which loses heat through a constant thermal resistance to surroundings at temperature s. There y is the cell's temperature rise above the surroundings, and log y / 2 + a/(s + y)/2 and log y / 2 − a/(s + y)/2 are the logarithms of its overpotential (current times resistance) and its current, up to additive constants.
-/

open Real

namespace JouleHeatAndCurrentSharingIn

/-- One cell is warmed by u and the other cooled by u. At u = 0, the derivative of the warmed cell's Joule heat with respect to u is its heat at equal sharing times a/s². -/
theorem deriv_joule_heat_of_warmed_cell_opposite_deviations (a s cur : ℝ) (ha : 0 < a) (hs : 0 < s) (hcur : 0 < cur) (hne : s - 0 ≠ 0)
    (hne1 : s + 0 ≠ 0) :
    deriv (fun u ↦ (cur * exp (a / (s - u)) / (exp (a / (s + u)) + exp (a / (s - u)))) ^ 2 * exp (a / (s + u))) 0 = (cur / 2) ^ 2 * exp (a / s) * a / s ^ 2 := by
  have hder : HasDerivAt (fun u ↦ (cur * exp (a / (s - u)) / (exp (a / (s + u)) + exp (a / (s - u)))) ^ 2 * exp (a / (s + u))) _ 0 :=
    (((((hasDerivAt_const _ a).fun_div ((hasDerivAt_id' _).const_sub s) (by positivity)).exp.const_mul cur).fun_div (((hasDerivAt_const _ a).fun_div ((hasDerivAt_id' _).const_add s) (by positivity)).exp.fun_add ((hasDerivAt_const _ a).fun_div ((hasDerivAt_id' _).const_sub s) (by positivity)).exp) (by positivity)).fun_pow 2).fun_mul ((hasDerivAt_const _ a).fun_div ((hasDerivAt_id' _).const_add s) (by positivity)).exp
  rw [hder.deriv]
  grind

/-- Both cells are warmed by u and share the current equally. At u = 0, the derivative of each cell's Joule heat with respect to u is minus its heat there times a/s². -/
theorem deriv_joule_heat_per_cell_equal_deviations (a s cur : ℝ) (ha : 0 < a) (hs : 0 < s) (hcur : 0 < cur) (hne : s + 0 ≠ 0) :
    deriv (fun u ↦ (cur / 2) ^ 2 * exp (a / (s + u))) 0 = (-(cur / 2) ^ 2) * exp (a / s) * a / s ^ 2 := by
  have hder : HasDerivAt (fun u ↦ (cur / 2) ^ 2 * exp (a / (s + u))) _ 0 :=
    ((hasDerivAt_const _ a).fun_div ((hasDerivAt_id' _).const_add s) (by positivity)).exp.const_mul ((cur / 2) ^ 2)
  rw [hder.deriv]
  ring

/-- Along the steady states of a single cell, the derivative of the logarithm of overpotential with respect to the logarithm of current is (1 − b)/(1 + b), where b = a·y/(s + y)². -/
theorem log_slope_of_steady_overpotential_against_current (y a s : ℝ) (hy : 0 < y) (ha : 0 < a) (hs : 0 < s)
    (hne : deriv (fun y ↦ log y / 2 - a / (s + y) / 2) y ≠ 0) :
    deriv (fun y ↦ log y / 2 + a / (s + y) / 2) y / deriv (fun y ↦ log y / 2 - a / (s + y) / 2) y = (1 - a * y / (s + y) ^ 2) / (1 + a * y / (s + y) ^ 2) := by
  have hder1 : HasDerivAt (fun y ↦ log y / 2 + a / (s + y) / 2) _ y :=
    (((hasDerivAt_id' _).log (by positivity)).div_const 2).fun_add (((hasDerivAt_const _ a).fun_div ((hasDerivAt_id' _).const_add s) (by positivity)).div_const 2)
  have hder2 : HasDerivAt (fun y ↦ log y / 2 - a / (s + y) / 2) _ y :=
    (((hasDerivAt_id' _).log (by positivity)).div_const 2).fun_sub (((hasDerivAt_const _ a).fun_div ((hasDerivAt_id' _).const_add s) (by positivity)).div_const 2)
  rw [hder1.deriv, hder2.deriv]
  grind

end JouleHeatAndCurrentSharingIn
